import Mathlib

/-!
# Weighted mean of two estimates of a quality-factor ratio

A resonator sits at the crossing of two identical single-mode waveguides. The ratio x = Q/Q₀ of its loaded quality factor Q to its radiation-limited quality factor Q₀ is estimated in two ways: from the peak power transmission, and from the power reflection at the same frequency. The errors of the two estimates are independent, with variances v1 for the transmission estimate and v2 for the reflection estimate, both positive. The estimates are combined into a weighted mean, with weight w on the transmission estimate and 1 − w on the reflection estimate. The variance of this mean is w²·v1 + (1 − w)²·v2.
-/

open Real

namespace WeightedMeanOfTwoEstimatesOf

/-- The derivative of the variance of the weighted mean with respect to the weight w is zero at w = v2/(v1 + v2). -/
theorem deriv_variance_of_weighted_mean_eq_zero (v1 v2 : ℝ) (hv1 : 0 < v1) (hv2 : 0 < v2) :
    deriv (fun w ↦ w ^ 2 * v1 + (1 - w) ^ 2 * v2) (v2 / (v1 + v2)) = 0 := by
  have hder : HasDerivAt (fun w ↦ w ^ 2 * v1 + (1 - w) ^ 2 * v2) _ (v2 / (v1 + v2)) :=
    (((hasDerivAt_id' _).fun_pow 2).mul_const v1).fun_add ((((hasDerivAt_id' _).const_sub 1).fun_pow 2).mul_const v2)
  rw [hder.deriv]
  field_simp
  ring

/-- With the weight v2/(v1 + v2) on the transmission estimate, the variance of the weighted mean equals v1·v2/(v1 + v2). -/
theorem variance_of_weighted_mean_at_stationary_weight (v1 v2 : ℝ) (hv1 : 0 < v1) (hv2 : 0 < v2) :
    (v2 / (v1 + v2)) ^ 2 * v1 + (1 - v2 / (v1 + v2)) ^ 2 * v2 = v1 * v2 / (v1 + v2) := by
  field_simp
  ring

end WeightedMeanOfTwoEstimatesOf
